import Mathlib

/-!
# Heating fields of two valleys in the multivalued Sasaki effect

In a homogeneous cubic semiconductor, a current is forced along x = [110]. Two valleys are considered, with axes at +45° (valley 1) and −45° (valley 2) to x. Each has mobility μ_l along its axis and μ_t across it, with μ_t > μ_l and a constant ratio μ_t/μ_l.

The symbol b is (μ_t − μ_l)/(μ_t + μ_l), and u is E_y/E_x, the transverse field divided by the fixed field E_x > 0 along the current.

The heating fields F₁ and F₂, whose squares are proportional to the power an electron takes up at given mean mobility (μ_l + μ_t)/2, obey F₁² = E_x²(1 + u² − 2bu) and F₂² = E_x²(1 + u² + 2bu). Hence (b + u)/(1 + u² + 2bu) is d ln F₂/du, and (b − u)/(1 + u² − 2bu) is −d ln F₁/du.
-/

open Real

namespace HeatingFieldsOfTwoValleysIn

/-- The difference d ln F₂/du − d ln F₁/du, written out as two fractions, equals 2b(1 − u²)/[(1 + u²)² − 4b²u²] for positive b and u, where the heating fields are nonzero. -/
theorem heating_field_log_slope_difference (b u : ℝ) (hb : 0 < b) (hu : 0 < u) (hne : 1 + u ^ 2 - 2 * b * u ≠ 0)
    (hne1 : (1 + u ^ 2) ^ 2 - 4 * b ^ 2 * u ^ 2 ≠ 0) :
    (b + u) / (1 + u ^ 2 + 2 * b * u) + (b - u) / (1 + u ^ 2 - 2 * b * u) = 2 * b * (1 - u ^ 2) / ((1 + u ^ 2) ^ 2 - 4 * b ^ 2 * u ^ 2) := by
  grind

/-- The squared product of the two heating fields in units of E_x, (1 + u²)² − 4b²u², equals (1 − u²)² + 4(1 − b²)u². -/
theorem heating_field_product_sq_expansion (b u : ℝ) (hb : 0 < b) (hu : 0 < u) :
    (1 + u ^ 2) ^ 2 - 4 * b ^ 2 * u ^ 2 = (1 - u ^ 2) ^ 2 + 4 * (1 - b ^ 2) * u ^ 2 := by
  ring

end HeatingFieldsOfTwoValleysIn
